import Mathlib

/-!
# Hubbard dimer parameters and singlet–triplet gap from unrestricted Hartree–Fock data

Two dangling bonds on silicon are modelled as a half-filled Hubbard dimer with hopping energy t > 0 and on-site repulsion U > 0. D is the triplet energy minus the energy of the lowest unrestricted Hartree–Fock determinant with opposite spins, and s is that determinant's ⟨S²⟩ in units of ħ². Beyond the Coulson–Fischer point U = 2t, the two spins occupy different orbitals, and D = 2t²/U, s = 1 − 4t²/U². On this broken-symmetry branch, 0 < s < 1, and the model's exact singlet–triplet gap is J = 4D/(1 + √(5 − 4s)). These relations are taken as given; the theorems check algebra and calculus steps based on them. The symbols tf = D/√(1 − s) and Uf = 2D/(1 − s) denote the hopping energy and repulsion inferred from the data D and s.
-/

open Real

namespace HubbardDimerParametersAndSingletTriplet

/-- For D > 0 and 0 < s < 1, inserting the inferred hopping tf and repulsion Uf into the broken-symmetry expression for the energy difference gives back D: 2·tf²/Uf = D. -/
theorem inferred_parameters_reproduce_energy_difference (D s Uf tf : ℝ) (hD : 0 < D) (hs : 0 < s) (hne : 1 - s ≠ 0) (hne1 : √(1 - s) ≠ 0)
    (hne2 : Uf ≠ 0) (eUf : Uf = 2 * D / (1 - s)) (etf : tf = D / √(1 - s)) :
    2 * tf ^ 2 / Uf = D := by
  subst etf eUf
  grind

/-- For D > 0 and 0 < s < 1, inserting the inferred hopping tf and repulsion Uf into the broken-symmetry expression for ⟨S²⟩ gives back s: 1 − 4·tf²/Uf² = s. -/
theorem inferred_parameters_reproduce_spin_squared (D s Uf tf : ℝ) (hD : 0 < D) (hs : 0 < s) (hne : 1 - s ≠ 0) (hne1 : √(1 - s) ≠ 0)
    (hne2 : Uf ^ 2 ≠ 0) (eUf : Uf = 2 * D / (1 - s)) (etf : tf = D / √(1 - s)) :
    1 - 4 * tf ^ 2 / Uf ^ 2 = s := by
  subst etf eUf
  grind

/-- At fixed D, the derivative of the inferred repulsion Uf = 2D/(1 − s) with respect to s, divided by Uf, equals 1/(1 − s). -/
theorem relative_sensitivity_of_repulsion_to_spin_squared (D s Uf : ℝ) (hD : 0 < D) (hs : 0 < s) (hne : 1 - s ≠ 0) (hne1 : Uf ≠ 0)
    (eUf : Uf = 2 * D / (1 - s)) :
    deriv (fun s ↦ 2 * D / (1 - s)) s / Uf = 1 / (1 - s) := by
  subst eUf
  have hder : HasDerivAt (fun s ↦ 2 * D / (1 - s)) _ s :=
    (hasDerivAt_const _ (2 * D)).fun_div ((hasDerivAt_id' _).const_sub 1) hne
  rw [hder.deriv]
  field_simp
  ring

/-- Evaluated at s = 0, the Coulson–Fischer point, the gap formula gives J/D = √5 − 1. -/
theorem gap_ratio_at_coulson_fischer_point (D : ℝ) (hD : 0 < D) (hne : 1 + √(5 - 4 * 0) ≠ 0) :
    4 * D / (1 + √(5 - 4 * 0)) / D = √5 - 1 := by
  grind

/-- Evaluated at s = 1, the value for saturated site moments, the gap formula gives J/D = 2. -/
theorem gap_ratio_at_saturated_moments (D : ℝ) (hD : 0 < D) (hne : 1 + √(5 - 4 * 1) ≠ 0) :
    4 * D / (1 + √(5 - 4 * 1)) / D = 2 := by
  field_simp
  ring

end HubbardDimerParametersAndSingletTriplet
